import Mathlib

/-!
# Non-equilibrium candidate Monte Carlo: Verlet steps, cage relaxation and work

Non-equilibrium candidate Monte Carlo accepts paths with probability min(1, r·exp(−βW)), with work W, reverse/forward protocol-choice ratio r and β = 1/(kB·T).

Velocity Verlet (half kick, drift, half kick; time step hs, particle mass "mass") takes position and momentum (q0, p0) to (q1, p2) via p1, and (q1, −p2) to (q2, p4) via p3, for potential gradient sin q. For the potential mass·om²·q²/2 it takes (q0, p0) to (qh1, ph2) via ph1.

In a butane model, each torsion rotation adds ee to the solvent-cage mismatch s, of energy κs²/2; bk = βκ. Relaxation redraws s from a Gaussian with mean rr·s and variance (1−rr²)/bk. The initial mismatch is sa, the relaxed one sb. lnGf and lnGr are the unnormalised log transition densities for sa+ee → sb and back. du is β times the change in torsional potential of mean force; bb = du−ln(r), z = βW−ln(r), and mus is β times the mean cage work.
-/

open Real

namespace NonEquilibriumCandidateMonteCarloVerlet

/-- The negative exponent of the Boltzmann factor of sa times the Gaussian transition density from sa to sb equals bk·(sa² + sb² − 2·rr·sa·sb)/(2(1 − rr²)), which is symmetric in sa and sb. -/
theorem relaxation_exponent_symmetric_in_old_and_new_mismatch (sa sb bk rr : ℝ) (hbk : 0 < bk) (hrr : 0 < rr) (hne : 2 * (1 - rr ^ 2) ≠ 0) :
    bk * sa ^ 2 / 2 + bk * (sb - rr * sa) ^ 2 / (2 * (1 - rr ^ 2)) = bk * (sa ^ 2 + sb ^ 2 - 2 * rr * sa * sb) / (2 * (1 - rr ^ 2)) := by
  grind

/-- For the potential gradient sin q, a velocity Verlet step, a momentum flip and a second step return the particle to its initial position. -/
theorem verlet_after_momentum_flip_restores_position (q0 p0 hs mass p1 q1 p2 p3 q2 : ℝ) (hhs : 0 < hs) (hmass : 0 < mass)
    (ep1 : p1 = p0 - hs * sin q0 / 2) (eq1 : q1 = q0 + hs * p1 / mass)
    (ep2 : p2 = p1 - hs * sin q1 / 2) (ep3 : p3 = (-p2) - hs * sin q1 / 2)
    (eq2 : q2 = q1 + hs * p3 / mass) :
    q2 = q0 := by
  subst eq2 ep3 ep2 eq1 ep1
  ring

/-- For the potential gradient sin q, a velocity Verlet step, a momentum flip and a second step end with the negative of the initial momentum. -/
theorem verlet_after_momentum_flip_gives_reversed_momentum (q0 p0 hs mass p1 q1 p2 p3 q2 p4 : ℝ) (hhs : 0 < hs) (hmass : 0 < mass)
    (ep1 : p1 = p0 - hs * sin q0 / 2) (eq1 : q1 = q0 + hs * p1 / mass)
    (ep2 : p2 = p1 - hs * sin q1 / 2) (ep3 : p3 = (-p2) - hs * sin q1 / 2)
    (eq2 : q2 = q1 + hs * p3 / mass) (ep4 : p4 = p3 - hs * sin q2 / 2) :
    p4 = -p0 := by
  subst ep4 eq2 ep3 ep2 eq1 ep1
  ring

/-- One velocity Verlet step changes the energy of a harmonic oscillator by mass·om⁴·hs²·(qh1² − q0²)/8. -/
theorem harmonic_verlet_step_energy_change (q0 p0 hs mass om ph1 qh1 ph2 : ℝ) (hhs : 0 < hs) (hmass : 0 < mass) (hom : 0 < om)
    (eph1 : ph1 = p0 - hs * mass * om ^ 2 * q0 / 2) (eqh1 : qh1 = q0 + hs * ph1 / mass)
    (eph2 : ph2 = ph1 - hs * mass * om ^ 2 * qh1 / 2) :
    ph2 ^ 2 / (2 * mass) + mass * om ^ 2 * qh1 ^ 2 / 2 - p0 ^ 2 / (2 * mass) - mass * om ^ 2 * q0 ^ 2 / 2 = mass * om ^ 4 * hs ^ 2 * (qh1 ^ 2 - q0 ^ 2) / 8 := by
  subst eph2 eqh1 eph1
  field_simp
  ring

/-- For the relaxation from sa + ee to sb, the reverse minus the forward log transition density equals β times the change in cage energy, that is, β times the heat of this step. -/
theorem relaxation_log_ratio_eq_beta_heat (sa sb ee bk rr lnGf lnGr : ℝ) (hbk : 0 < bk) (hrr : 0 < rr) (hne : 2 * (1 - rr ^ 2) ≠ 0)
    (elnGf : lnGf = (-bk) * (sb - rr * (sa + ee)) ^ 2 / (2 * (1 - rr ^ 2)))
    (elnGr : lnGr = (-bk) * (sa + ee - rr * sb) ^ 2 / (2 * (1 - rr ^ 2))) :
    lnGr - lnGf = bk * (sb ^ 2 - (sa + ee) ^ 2) / 2 := by
  subst elnGr elnGf
  grind

/-- For two rotations by ee with one relaxation between them, the log weight of the reverse path minus that of the forward path, each including the Boltzmann factor of its starting state, equals −βW, where βW = du + bk·ee·(sa + sb) + bk·ee². -/
theorem two_rotation_path_log_ratio_eq_neg_beta_work (sa sb ee du bk rr lnGf lnGr : ℝ) (hbk : 0 < bk) (hrr : 0 < rr)
    (hne : 2 * (1 - rr ^ 2) ≠ 0)
    (elnGf : lnGf = (-bk) * (sb - rr * (sa + ee)) ^ 2 / (2 * (1 - rr ^ 2)))
    (elnGr : lnGr = (-bk) * (sa + ee - rr * sb) ^ 2 / (2 * (1 - rr ^ 2))) :
    (-du) - bk * (sb + ee) ^ 2 / 2 + lnGr - ((-bk) * sa ^ 2 / 2 + lnGf) = -(du + bk * ee * (sa + sb) + bk * ee ^ 2) := by
  subst elnGr elnGf
  grind

/-- Adding −z to the exponent of a Gaussian in z with mean bb + mus and variance 2·mus gives −bb plus the exponent of a Gaussian with mean bb − mus and the same variance. -/
theorem work_gaussian_exponent_completing_square (z bb mus : ℝ) (hmus : 0 < mus) :
    (-z) - (z - bb - mus) ^ 2 / (4 * mus) = (-bb) - (z - bb + mus) ^ 2 / (4 * mus) := by
  field_simp
  ring

end NonEquilibriumCandidateMonteCarloVerlet
